import Mathlib

/-!
# Cobalt nucleation on a dielectric strip: finite edge capture and uneven width

Cobalt adatoms arrive at uniform flux F on a dielectric strip of width L between two copper lines and diffuse, with coefficient D, without desorbing. Their steady density n(x), with x the distance from one edge, obeys Dn″ + F = 0, neglecting loss to clusters.

If each edge absorbs sn atoms per unit length and time, with capture velocity s, then n = (F/2D)[x(L − x) + L·lam], where lam is the length D/s.

If the edges are perfect sinks and the critical cluster size is 2, the local nucleation rate is proportional to n³, and the number of stable nuclei per unit length of line to L⁷. An uneven strip has width L(1 + z) along half its length and L(1 − z) along the rest, so z is the fractional width deviation. The sections are long, and their junctions are neglected.
-/

open Real

namespace CobaltNucleationOnADielectricStrip

/-- For positive L and lam, the profile x(L − x) + L·lam, which is the adatom density without its factor F/2D, satisfies the finite-capture condition at x = 0: lam times its derivative with respect to x there equals its value there. -/
theorem lifted_parabola_satisfies_capture_condition_at_left_edge (L lam : ℝ) (hL : 0 < L) (hlam : 0 < lam) :
    lam * deriv (fun x ↦ x * (L - x) + L * lam) 0 = 0 * (L - 0) + L * lam := by
  have hder : HasDerivAt (fun x ↦ x * (L - x) + L * lam) _ 0 :=
    ((hasDerivAt_id' _).fun_mul ((hasDerivAt_id' _).const_sub L)).add_const (L * lam)
  rw [hder.deriv]
  ring

/-- For z > 0, the mean of (1 + z)⁷ and (1 − z)⁷ equals 1 + 21z² + 35z⁴ + 7z⁶. For z < 1, this mean is the factor by which the uneven width multiplies the number of nuclei at critical size 2. -/
theorem uneven_width_nucleation_factor_expansion (z : ℝ) (hz : 0 < z) :
    ((1 + z) ^ 7 + (1 - z) ^ 7) / 2 = 1 + 21 * z ^ 2 + 35 * z ^ 4 + 7 * z ^ 6 := by
  ring

end CobaltNucleationOnADielectricStrip
